# Gauge equivalence of lattice link fields is decided by their loop products

## Definitions and conventions

The lattice is a simple graph \(G\) on a set \(V\) of sites, finite or infinite, and `G.Adj x y` says that a link joins \(x\) and \(y\). Simple means no link from a site to itself and at most one link between two sites, which excludes a periodic direction of length one or two drawn with its wrap-around link. The gauge group \(\Gamma\) is any group, written multiplicatively; no topology or representation is used.

```lean
import Mathlib

open SimpleGraph

namespace LatticeGaugeEquivalence

variable {V : Type*} {G : SimpleGraph V}

section General

variable {Γ : Type*} [Group Γ]
```

A link field assigns \(U_{xy}\in\Gamma\) to each oriented link, with \(U_{yx}=U_{xy}^{-1}\). In Lean `U` is a function on all ordered pairs of sites, but only its values on links enter any condition.

```lean
/-- A link field on the lattice `G`: reversing a link inverts its variable, `U_yx = U_xy⁻¹`. -/
def IsLinkField (G : SimpleGraph V) (U : V → V → Γ) : Prop :=
  ∀ x y, G.Adj x y → U y x = (U x y)⁻¹
```

A site function \(g:V\to\Gamma\) relates \(U\) to \(U'\) if \(U'_{xy}=g_xU_{xy}g_y^{-1}\) on every oriented link. The fields are gauge equivalent if such a \(g\) exists.

```lean
/-- `U'` is the gauge transform of `U` by the site function `g`:
`U'_xy = g_x U_xy g_y⁻¹` on every link. -/
def GaugeRelated (G : SimpleGraph V) (g : V → Γ) (U U' : V → V → Γ) : Prop :=
  ∀ x y, G.Adj x y → U' x y = g x * U x y * (g y)⁻¹
```

A walk \(p=(x_0,x_1,\dots,x_n)\) is a sequence of adjacent sites, repetitions allowed; its steps are `p.darts`. The transporter is the product in the order of traversal, first step on the left,
\[ T(p)=U_{x_0x_1}U_{x_1x_2}\cdots U_{x_{n-1}x_n}, \]
and equals \(1\) for the walk with no steps. \(T'\) denotes the transporter of \(U'\). A loop is a walk with \(x_n=x_0\), and its transporter is the loop product.

```lean
/-- Parallel transporter: the ordered product of the link variables along a walk. -/
def transport (U : V → V → Γ) {x y : V} (p : G.Walk x y) : Γ :=
  (p.darts.map fun d => U d.fst d.snd).prod
```

## Algebra of the transporter

Write \((xy)\) for the one-step walk from \(x\) to \(y\) and \(p\cdot q\) for \(p\) followed by \(q\). A step placed in front adds a factor on the left: \(T((xy)\cdot p)=U_{xy}T(p)\).

```lean
/-- Prepending a link to a walk multiplies the transporter from the left by its link variable. -/
theorem transport_cons (U : V → V → Γ) {x y z : V} (h : G.Adj x y) (p : G.Walk y z) :
    transport U (Walk.cons h p) = U x y * transport U p := by
  simp [transport]
```

Concatenating walks concatenates the lists of factors, so \(T(p\cdot q)=T(p)T(q)\).

```lean
/-- The transporter of two concatenated walks is the product of their transporters. -/
theorem transport_append (U : V → V → Γ) {x y z : V} (p : G.Walk x y) (q : G.Walk y z) :
    transport U (p.append q) = transport U p * transport U q := by
  simp [transport, Walk.darts_append]
```

For the reversed walk \(\bar p\) one has \(T(\bar p)=T(p)^{-1}\), by induction on the steps. The reverse of \((xy)\cdot p\) is \(\bar p\cdot(yx)\), hence
\[ T(\bar p)\,U_{yx}=T(p)^{-1}U_{xy}^{-1}=\bigl(U_{xy}T(p)\bigr)^{-1}. \]
The rewrite by `ih` is the induction hypothesis, and the one by `hU _ _ h` inverts the link.

```lean
/-- For a link field, the transporter of the reversed walk is the inverse transporter. -/
theorem transport_reverse {U : V → V → Γ} (hU : IsLinkField G U) {x y : V} (p : G.Walk x y) :
    transport U p.reverse = (transport U p)⁻¹ := by
  induction p with
  | nil => simp [transport]
  | cons h p ih =>
    rw [Walk.reverse_cons, transport_append, ih, transport_cons, transport_cons, hU _ _ h]
    simp [transport]
```

If \(g\) relates \(U\) to \(U'\), then \(T'(p)=g_xT(p)g_y^{-1}\) for every walk \(p\) from \(x\) to \(y\). The empty walk gives \(1=g_xg_x^{-1}\). For a step \((xz)\) followed by a walk \(p\) from \(z\) to \(y\),
\[ U'_{xz}T'(p)=g_xU_{xz}g_z^{-1}\,g_zT(p)g_y^{-1}=g_x\,U_{xz}T(p)\,g_y^{-1}, \]
and `group` performs the cancellation at \(z\).

```lean
/-- Gauge covariance: under a gauge transformation the transporter from `x` to `y` is
multiplied by `g_x` on the left and `g_y⁻¹` on the right. -/
theorem transport_gauge {g : V → Γ} {U U' : V → V → Γ} (hg : GaugeRelated G g U U')
    {x y : V} (p : G.Walk x y) : transport U' p = g x * transport U p * (g y)⁻¹ := by
  induction p with
  | nil => simp [transport]
  | cons h p ih =>
    -- the gauge factors at the intermediate site cancel
    rw [transport_cons, transport_cons, ih, hg _ _ h]
    group
```

## From loops back to links

Fix a base site \(r\) and \(h\in\Gamma\), and suppose \(T'(w)=hT(w)h^{-1}\) for every loop \(w\) at \(r\). Take a link \((xy)\), a walk \(p\) from \(r\) to \(x\) and a walk \(q\) from \(r\) to \(y\). For the loop \(p\cdot(xy)\cdot\bar q\) the assumption reads
\[ T'(p)\,U'_{xy}\,T'(q)^{-1}=h\,T(p)\,U_{xy}\,T(q)^{-1}h^{-1}, \]
which is `e` after the rewrites. Multiplying by \(T'(p)^{-1}\) on the left and \(T'(q)\) on the right, as the `calc` block does, gives
\[ U'_{xy}=\bigl[T'(p)^{-1}hT(p)\bigr]\,U_{xy}\,\bigl[T'(q)^{-1}hT(q)\bigr]^{-1}. \]

```lean
/-- For link fields `U` and `U'`: if the loop products of `U'` at `r` are those of `U`
conjugated by `h`, then for walks
`p`, `q` from `r` to the ends of a link, the link variables differ by the factors
`T'(p)⁻¹ h T(p)` and `(T'(q)⁻¹ h T(q))⁻¹`. -/
theorem link_of_loops {U U' : V → V → Γ} (hU : IsLinkField G U) (hU' : IsLinkField G U')
    {r : V} {h : Γ} (hl : ∀ w : G.Walk r r, transport U' w = h * transport U w * h⁻¹)
    {x y : V} (hxy : G.Adj x y) (p : G.Walk r x) (q : G.Walk r y) :
    U' x y = ((transport U' p)⁻¹ * h * transport U p) * U x y *
      ((transport U' q)⁻¹ * h * transport U q)⁻¹ := by
  -- the loop r → x → y → r
  have e := hl (p.append (Walk.cons hxy q.reverse))
  rw [transport_append, transport_append, transport_cons, transport_cons,
    transport_reverse hU, transport_reverse hU'] at e
  calc U' x y
      = (transport U' p)⁻¹ * (transport U' p * (U' x y * (transport U' q)⁻¹)) *
          transport U' q := by group
    _ = _ := by rw [e]; group
```

This settles the case of an arbitrary group on a connected lattice. `G.Preconnected` says that any two sites are joined by a walk. For link fields \(U,U'\) and any site \(r\), the theorem states that the fields are gauge equivalent if and only if one element \(h\) conjugates \(T(w)\) into \(T'(w)\) for all loops \(w\) at \(r\). Note the quantifier order in the statement: \(h\) is chosen before \(w\). The condition concerns group elements; traces of loop products do not appear.

Forward, covariance on a loop gives \(T'(w)=g_rT(w)g_r^{-1}\), so \(h=g_r\). Backward, choose a walk \(p_x\) from \(r\) to each site \(x\), written `(hG r x).some`, and set \(g_x=T'(p_x)^{-1}hT(p_x)\). The last display with \(p=p_x\), \(q=p_y\) is the gauge relation.

```lean
/-- Arbitrary gauge group, any two sites joined by a walk: two link fields are gauge related
iff their products along all loops at a base site `r` are conjugate by one common element. -/
theorem gaugeRelated_iff_conj {U U' : V → V → Γ} (hG : G.Preconnected)
    (hU : IsLinkField G U) (hU' : IsLinkField G U') (r : V) :
    (∃ g, GaugeRelated G g U U') ↔
      ∃ h : Γ, ∀ w : G.Walk r r, transport U' w = h * transport U w * h⁻¹ := by
  constructor
  · rintro ⟨g, hg⟩
    exact ⟨g r, fun w => transport_gauge hg w⟩
  · rintro ⟨h, hl⟩
    -- one reference walk from the base site to each site
    have p : ∀ x, G.Walk r x := fun x => (hG r x).some
    exact ⟨fun x => (transport U' (p x))⁻¹ * h * transport U (p x),
      fun x y hxy => link_of_loops hU hU' hl hxy (p x) (p y)⟩

end General
```

## The abelian theorem

Let the group be abelian, called \(A\). For link fields \(U,U'\) on any graph, connected or not, gauge equivalence holds if and only if \(T'(w)=T(w)\) for every site \(x\) and every loop \(w\) at \(x\).

Forward, \(T'(w)=g_xT(w)g_x^{-1}=g_xg_x^{-1}T(w)=T(w)\); the reordering `mul_right_comm` is where commutativity acts. Backward, pick one site `root c` in each connected component \(c\), and a walk \(p_x\) to \(x\) from the root of its component. Set \(g_x=T'(p_x)^{-1}T(p_x)\), the earlier formula with \(h=1\), which is the visible `* 1 *`. The ends of a link lie in one component (`hc`). The auxiliary `hF` lets \(g_y\) be read with a walk starting at the root of the component of \(x\), and `link_of_loops` then applies at that root.

```lean
/-- Abelian gauge group, any lattice: two link fields are gauge related iff their products
agree along every closed walk. -/
theorem gaugeRelated_iff_loops_eq {A : Type*} [CommGroup A] {U U' : V → V → A}
    (hU : IsLinkField G U) (hU' : IsLinkField G U') :
    (∃ g, GaugeRelated G g U U') ↔
      ∀ (x : V) (w : G.Walk x x), transport U' w = transport U w := by
  constructor
  · rintro ⟨g, hg⟩ x w
    rw [transport_gauge hg w, mul_right_comm, mul_inv_cancel, one_mul]
  · intro hl
    -- one root site in each connected component, and reference walks from it
    have hrep : ∀ c : G.ConnectedComponent, ∃ r, G.connectedComponentMk r = c :=
      fun c => Quot.exists_rep c
    choose root hroot using hrep
    have p : ∀ c x, G.connectedComponentMk x = c → G.Walk (root c) x := fun c x h =>
      (ConnectedComponent.exact ((hroot c).trans h.symm)).some
    have hF : ∀ c x (h : G.connectedComponentMk x = c),
        (transport U' (p _ x rfl))⁻¹ * 1 * transport U (p _ x rfl) =
          (transport U' (p c x h))⁻¹ * 1 * transport U (p c x h) := by
      intro c x h
      subst h
      rfl
    refine ⟨fun x => (transport U' (p _ x rfl))⁻¹ * 1 * transport U (p _ x rfl),
      fun x y hxy => ?_⟩
    -- both ends of a link share their root
    have hc : G.connectedComponentMk y = G.connectedComponentMk x :=
      ConnectedComponent.sound hxy.symm.reachable
    beta_reduce
    rw [hF _ y hc]
    exact link_of_loops hU hU' (fun w => by simpa using hl _ w) hxy _ _
```

All loops are tested, including those that wind around a hole or a periodic direction; reducing the test to plaquettes or to a generating set of cycles is not part of the statement. For \(A=U(1)\), \(U_{xy}=e^{i\theta_{xy}}\) with real \(\theta_{xy}\) is a Peierls phase factor and the condition is equality, modulo \(2\pi\), of the phase sums around loops. In a non-interacting tight-binding model on a finite lattice, with one orbital per site, hopping elements \(t_{xy}U_{xy}\), and amplitudes \(t_{xy}\) and on-site energies that are the same for both fields, a relating \(g\) acts as a diagonal unitary change of basis between the two Hamiltonians.

## The three-site ring

On sites \(0,1,2\) with all pairs linked, the complete graph `⊤`, put \(U_{01}=a\), \(U_{12}=b\), \(U_{20}=c\) with \(a,b,c\in\Gamma\), and inverses on the reversed links. Row \(x\), column \(y\) of the array is \(U_{xy}\); the diagonal entries belong to no link.

```lean
section Triangle

variable {Γ : Type*} [Group Γ]

/-- The field on a three-site ring with `U_01 = a`, `U_12 = b`, `U_20 = c` and the inverses
on the reversed links. -/
def triangle (a b c : Γ) : Fin 3 → Fin 3 → Γ :=
  ![![1, a, c⁻¹], ![a⁻¹, 1, b], ![c, b⁻¹, 1]]
```

The loop of interest is \(0\to1\to2\to0\).

```lean
/-- The closed walk `0 → 1 → 2 → 0` around the three-site ring. -/
def ringLoop : (⊤ : SimpleGraph (Fin 3)).Walk 0 0 :=
  Walk.cons (v := 1) (by simp) (Walk.cons (v := 2) (by simp) (Walk.cons (by simp) Walk.nil))
```

Distinct sites are adjacent, so the ring is connected. The inversion rule is checked pair by pair with `fin_cases`, and the loop product is \(U_{01}U_{12}U_{20}=abc\).

```lean
/-- Any two sites of the three-site ring are joined by a walk, `triangle a b c` is a link
field on it, and its product around the ring is `a b c`. -/
theorem triangle_witness (a b c : Γ) :
    (⊤ : SimpleGraph (Fin 3)).Preconnected ∧ IsLinkField ⊤ (triangle a b c) ∧
      transport (triangle a b c) ringLoop = a * b * c := by
  refine ⟨fun x y => ?_, fun x y _ => ?_, ?_⟩
  · rcases eq_or_ne x y with rfl | h
    · exact Reachable.refl _
    · exact Adj.reachable (by simpa using h)
  · fin_cases x <;> fin_cases y <;> simp [triangle]
  · simp [ringLoop, transport, triangle, mul_assoc]
```

Here one loop decides: the fields \((a,b,c)\) and \((a',b',c')\) are equivalent if and only if \(a'b'c'=h\,abc\,h^{-1}\) for some \(h\). Forward is covariance with \(h=g_0\). Backward, take \(g_0=h\), \(g_1=a'^{-1}ha\), \(g_2=b'^{-1}a'^{-1}hab\). Then
\[ g_0ag_1^{-1}=haa^{-1}h^{-1}a'=a',\qquad g_1bg_2^{-1}=a'^{-1}hab\,(ab)^{-1}h^{-1}a'b'=b', \]
\[ g_2cg_0^{-1}=b'^{-1}a'^{-1}\,h\,abc\,h^{-1}=c'. \]
Lean solves the assumption for \(c'\) in `hc`, substitutes, and checks all pairs of sites.

```lean
/-- Two fields on the three-site ring are gauge related iff their products around the ring
are conjugate. -/
theorem triangle_gaugeRelated_iff (a b c a' b' c' : Γ) :
    (∃ g, GaugeRelated ⊤ g (triangle a b c) (triangle a' b' c')) ↔
      ∃ h : Γ, a' * b' * c' = h * (a * b * c) * h⁻¹ := by
  constructor
  · rintro ⟨g, hg⟩
    refine ⟨g 0, ?_⟩
    have e := transport_gauge hg ringLoop
    rwa [(triangle_witness a b c).2.2, (triangle_witness a' b' c').2.2] at e
  · rintro ⟨h, e⟩
    have hc : c' = b'⁻¹ * a'⁻¹ * (h * (a * b * c) * h⁻¹) := by
      rw [← e]; group
    subst hc
    -- match the links 01 and 12; the link 20 then follows
    refine ⟨![h, a'⁻¹ * h * a, b'⁻¹ * a'⁻¹ * h * a * b], fun x y _ => ?_⟩
    fin_cases x <;> fin_cases y <;> simp [triangle, mul_assoc]

end Triangle
```

## Dropping a hypothesis

Without connectedness, loops at one base site see only its component. Take two disjoint triangles with \(\Gamma=\{\pm1\}\) and \(r\) in the first, let \(U=1\) on all links, and let \(U'\) differ only by \(-1\) on one link of the second, in both orientations. Loop products at \(r\) agree, yet covariance forbids the ring product of the second triangle to change from \(1\) to \(-1\). That example and the tight-binding remark are argued in words only; the next one is checked.

Without commutativity, the forward direction of the abelian theorem fails. Let \(\Gamma\) be the permutations of \(\{0,1,2\}\) and \((ij)\) the transposition `Equiv.swap i j`. The ring fields \(((01),1,1)\) and \(((12),1,1)\) have loop products \((01)\neq(12)\). Conjugation by \(h=(02)\) relabels \(0\leftrightarrow2\), so \((02)(01)(02)^{-1}=(12)\), and the fields are equivalent. Both finite facts are evaluated by `decide`.

```lean
/-- With the permutation group of three objects as gauge group, these two fields on the
three-site ring are gauge related although their products around the ring differ. -/
theorem nonabelian_loops_differ :
    (∃ g, GaugeRelated ⊤ g (triangle (Equiv.swap (0 : Fin 3) 1) 1 1)
        (triangle (Equiv.swap (1 : Fin 3) 2) 1 1)) ∧
      transport (triangle (Equiv.swap (1 : Fin 3) 2) 1 1) ringLoop ≠
        transport (triangle (Equiv.swap (0 : Fin 3) 1) 1 1) ringLoop := by
  constructor
  · rw [triangle_gaugeRelated_iff]
    exact ⟨Equiv.swap 0 2, by decide⟩
  · rw [(triangle_witness _ _ _).2.2, (triangle_witness _ _ _).2.2]
    decide

end LatticeGaugeEquivalence
```

```lean
#print axioms LatticeGaugeEquivalence.gaugeRelated_iff_conj
#print axioms LatticeGaugeEquivalence.gaugeRelated_iff_loops_eq
#print axioms LatticeGaugeEquivalence.nonabelian_loops_differ
```

```
'LatticeGaugeEquivalence.gaugeRelated_iff_conj' depends on axioms: [propext, Classical.choice]
'LatticeGaugeEquivalence.gaugeRelated_iff_loops_eq' depends on axioms: [propext, Classical.choice, Quot.sound]
'LatticeGaugeEquivalence.nonabelian_loops_differ' depends on axioms: [propext, Classical.choice, Quot.sound]
```
